import Mathlib

/-!
# Doping tail after the dopant feed to a well-mixed reactor stops

The dopant feed to a well-mixed epitaxy reactor stops at time t = 0, while gas flow and film growth continue at constant rates. The gas is ideal, with constant, uniform pressure and temperature, and reactions leave its total number of molecules unchanged. Uptake of dopant by film and walls, and release from the walls, are negligible in the dopant balance. The doping density in the growing film is proportional to the dopant concentration in the gas at that moment, and dopant atoms stay at the depth where they were incorporated.

Here vol is the chamber volume, flow the gas volume leaving per time, measured at reactor pressure and temperature, and dens the number of dopant molecules per chamber volume at t = 0. The film thickness grown since then is z, the growth rate (thickness per time) is grow, and life is the residence time vol/flow.
-/

open Real

namespace DopingTailAfterTheDopantFeed

/-- The dopant concentration dens · exp(−t · flow/vol) satisfies the outlet balance: vol times its derivative with respect to t equals −flow times the concentration. -/
theorem exponential_decay_satisfies_dopant_balance (t vol flow dens : ℝ) (ht : 0 < t) (hvol : 0 < vol) (hflow : 0 < flow) (hdens : 0 < dens) :
    vol * deriv (fun t ↦ dens * exp ((-t) * flow / vol)) t = (-flow) * dens * exp ((-t) * flow / vol) := by
  have hder : HasDerivAt (fun t ↦ dens * exp ((-t) * flow / vol)) _ t :=
    (((hasDerivAt_id' _).fun_neg.mul_const flow).div_const vol).exp.const_mul dens
  rw [hder.deriv]
  field_simp

/-- The decay factor exp(−t/life), taken at the time t = z/grow at which the film has grown by z, equals exp(−z/(grow · life)). -/
theorem decay_factor_in_time_eq_decay_factor_in_thickness (z grow life : ℝ) (hz : 0 < z) (hgrow : 0 < grow) (hlife : 0 < life) :
    exp ((-(z / grow)) / life) = exp ((-z) / (grow * life)) := by
  ring

end DopingTailAfterTheDopantFeed
